import Mathlib

/-!
# Zumbach–Maschke orbitals in a modulated inversion layer: three-sheet phase energy and a derivative of the coordinate map

The Zumbach–Maschke orbitals √(n/N)·exp(ik·f), k∈ℤ³, reproduce an N-electron density n through a coordinate map f. Their phase energy is the kinetic energy due to exp(ik·f). Here n describes an inversion layer modulated by w = 1+s·cos(qx·x+qy·y), with amplitude s, wave-vector components qx, qy and in-plane coordinates x, y.

For modulation along x, orbitals in sheet k_z have additional phase energy Δ·k_z². Define zt = E_F·√M/Δ, where E_F is the unmodulated two-dimensional Fermi energy and M is the in-plane average of w³. For 1<zt<10 the three sheets k_z = 0, ±1 are occupied, with Σk_z² = Σk_z⁴ = 2. Their phase energy per electron, Δ·((zt+2)²/3−2)/(2·zt), is taken as given.

For oblique modulation in a periodic cell of side L, the map's y component is 2πv/L, where v = y+s·(sin(qx·x+qy·y)−sin(qx·x))/qy.
-/

open Real

namespace ZumbachMaschkeOrbitalsInAModulated

/-- For zt > 0, the three-sheet expression ((zt + 2)²/3 − 2)/(2·zt) for the phase energy per electron in units of Δ equals zt/2 times the factor 1 − (2/3)(1 − 1/zt)². -/
theorem three_sheet_phase_energy_closed_form (zt : ℝ) (hzt : 0 < zt) :
    ((zt + 2) ^ 2 / 3 - 2) / (2 * zt) = zt / 2 * (1 - 2 * (1 - 1 / zt) ^ 2 / 3) := by
  field_simp
  ring

/-- For positive x, y, s, qx and qy, the derivative of the mapped coordinate v with respect to x at fixed y is s·(qx/qy)·(cos(qx·x + qy·y) − cos(qx·x)). -/
theorem oblique_map_coordinate_x_derivative (x y s qx qy : ℝ) (hx : 0 < x) (hy : 0 < y) (hs : 0 < s) (hqx : 0 < qx) (hqy : 0 < qy) :
    deriv (fun x ↦ y + s * (sin (qx * x + qy * y) - sin (qx * x)) / qy) x = s * qx / qy * (cos (qx * x + qy * y) - cos (qx * x)) := by
  have hder : HasDerivAt (fun x ↦ y + s * (sin (qx * x + qy * y) - sin (qx * x)) / qy) _ x :=
    ((((((hasDerivAt_id' _).const_mul qx).add_const (qy * y)).sin.fun_sub ((hasDerivAt_id' _).const_mul qx).sin).const_mul s).div_const qy).const_add y
  rw [hder.deriv]
  ring

end ZumbachMaschkeOrbitalsInAModulated
